import Mathlib

/-!
# Effective mass of a spin-polarised 2D electron gas and a factor-of-two error from mixed Fourier conventions

A fully spin-polarised two-dimensional electron gas is treated as an isotropic, Galilean-invariant Fermi liquid, with exchange energies from a model interaction proportional to 1/(q + s0·k_F). Here q is the wave-vector transfer, k_F the Fermi wave number, s0 the dimensionless screening parameter, and y = q/k_F. For two wave vectors on the Fermi circle separated by the angle θ, z = sin(θ/2).

Let m be the electron mass, ν₀ = m/(2πħ²) the free density of states per area, and f₁ the coefficient of cos θ in the Landau interaction function. With L = −ν₀f₁/2, the effective mass m* obeys m/m* = 1 + L. Inserting the cosine coefficient into the mass formula meant for an expansion in exp(ilθ) gives a wrong mass m_W, with m/m_W = 1 + 2L. Both mass relations are taken as given.
-/

open Real

namespace EffectiveMassOfASpinPolarised

/-- For z = sin(θ/2) > 0, the integrand (1 − 2z²)/(1 + 2z) of the first cosine harmonic of the interaction, at screening parameter 1, equals 1/2 − z + 1/(2(1 + 2z)). -/
theorem first_harmonic_integrand_partial_fractions (z : ℝ) (hz : 0 < z) :
    (1 - 2 * z ^ 2) / (1 + 2 * z) = 1 / 2 - z + 1 / (2 * (1 + 2 * z)) := by
  field_simp
  ring

/-- For y > 0 and s0 > 0, the derivative of y − s0·ln(1 + y/s0) with respect to y, divided by y, equals the dimensionless screened interaction 1/(y + s0). The left side is the polar form of the two-dimensional divergence of a radial field of magnitude [y − s0·ln(1 + y/s0)]/y. -/
theorem screened_interaction_eq_radial_divergence (y s0 : ℝ) (hy : 0 < y) (hs0 : 0 < s0) :
    deriv (fun y ↦ y - s0 * log (1 + y / s0)) y / y = 1 / (y + s0) := by
  have hder : HasDerivAt (fun y ↦ y - s0 * log (1 + y / s0)) _ y :=
    (hasDerivAt_id' _).fun_sub (((((hasDerivAt_id' _).div_const s0).const_add 1).log (by positivity)).const_mul s0)
  rw [hder.deriv]
  field_simp
  ring

/-- For L > 0, the relative error of the wrong mass, m_W/m* − 1 = (1 + L)/(1 + 2L) − 1, equals −L/(1 + 2L). -/
theorem relative_mass_error_from_mixed_conventions (L : ℝ) (hL : 0 < L) :
    (1 + L) / (1 + 2 * L) - 1 = (-L) / (1 + 2 * L) := by
  field_simp
  ring

end EffectiveMassOfASpinPolarised
